import Mathlib

/-!
# Fock's projection with a screened nuclear charge: sphere geometry and the screening matrix

An electron bound in a central potential has energy −P²/2 (atomic units). Fock's projection maps a momentum of magnitude p onto the unit three-sphere at polar angle χ = 2 arctan(p/P), with g1 = 1+cos χ = 2P²/(P²+p²) and sin χ = g1·p/P. A second momentum has magnitude k and corresponding factor g2; mu is the cosine of the angle between the momenta.

A partner K electron screens the nucleus as a static cloud of density (b³/π)exp(−2br), adding potential energy U; bt = b/P. The screening matrix is w(n,n′) = (1/P)∫S(n)·U·S(n′)d³r, where S(n) is the position wave function of the sphere's n-th normalised l=0 harmonic. Its generating function in the variables t and u is taken as given:
Σ nn′·t^(n−1)·u^(n′−1)·w(n,n′) = 1/(1−tu)² − 1/D² − bt(1+t)(1+u)/D³,
with D = 1−tu+bt(1+t)(1+u).
-/

open Real

namespace FockSProjectionWithAScreened

/-- The squared chord 2 − 2ξ·ξ′ between the images ξ and ξ′ of two momenta equals g1·g2·q²/P², where q² = p² + k² − 2pk·mu is the squared momentum transfer. It is stated for mu > 0. -/
theorem chord_squared_in_terms_of_momentum_transfer (p k P mu g1 g2 : ℝ) (hp : 0 < p) (hk : 0 < k) (hP : 0 < P) (hmu : 0 < mu)
    (eg1 : g1 = 2 * P ^ 2 / (P ^ 2 + p ^ 2)) (eg2 : g2 = 2 * P ^ 2 / (P ^ 2 + k ^ 2)) :
    2 - 2 * (g1 * g2 * p * k * mu / P ^ 2 + (g1 - 1) * (g2 - 1)) = g1 * g2 * (p ^ 2 + k ^ 2 - 2 * p * k * mu) / P ^ 2 := by
  subst eg2 eg1
  field_simp
  ring

/-- The radial factor sin²χ · dχ/dp of the sphere's volume element equals (g1/P)³ times the radial factor p² of the volume element in momentum space. -/
theorem radial_volume_element_on_sphere (p P g1 : ℝ) (hp : 0 < p) (hP : 0 < P) (eg1 : g1 = 2 * P ^ 2 / (P ^ 2 + p ^ 2)) :
    (g1 * p / P) ^ 2 * deriv (fun p ↦ 2 * arctan (p / P)) p = (g1 / P) ^ 3 * p ^ 2 := by
  subst eg1
  have hder : HasDerivAt (fun p ↦ 2 * arctan (p / P)) _ p :=
    ((hasDerivAt_id' _).div_const P).arctan.const_mul 2
  rw [hder.deriv]
  field_simp

/-- The factor P^(−3/2)·g1², which turns a function on the sphere into a momentum wave function, equals 4P^(5/2)/(p² + P²)². -/
theorem wave_function_prefactor_two_forms (p P g1 : ℝ) (hp : 0 < p) (hP : 0 < P) (eg1 : g1 = 2 * P ^ 2 / (P ^ 2 + p ^ 2)) :
    1 / (√P) ^ 3 * g1 ^ 2 = 4 * (√P) ^ 5 / (p ^ 2 + P ^ 2) ^ 2 := by
  subst eg1
  grind

/-- For bt = 1, that is b = P, and positive t and u with tu ≠ 1, the closed form of the screening matrix's generating function equals 1/(1−tu)² − 2/(2+t+u)² + (1−tu)/(2+t+u)³. -/
theorem screening_generating_function_at_equal_decay_constants (t u : ℝ) (ht : 0 < t) (hu : 0 < u) (hne : (1 - t * u) ^ 2 ≠ 0)
    (hne1 : (1 - t * u + 1 * (1 + t) * (1 + u)) ^ 2 ≠ 0)
    (hne2 : (1 - t * u + 1 * (1 + t) * (1 + u)) ^ 3 ≠ 0) :
    1 / (1 - t * u) ^ 2 - 1 / (1 - t * u + 1 * (1 + t) * (1 + u)) ^ 2 - 1 * (1 + t) * (1 + u) / (1 - t * u + 1 * (1 + t) * (1 + u)) ^ 3 = 1 / (1 - t * u) ^ 2 - 2 / (2 + t + u) ^ 2 + (1 - t * u) / (2 + t + u) ^ 3 := by
  grind

/-- At t = u = 0, where it gives the element w(1,1), the closed form of the generating function equals 1 − 1/(1+bt)² − bt/(1+bt)³ for any positive bt. -/
theorem screening_generating_function_at_origin (bt : ℝ) (hbt : 0 < bt) (hne : (1 - 0 * 0) ^ 2 ≠ 0)
    (hne1 : (1 - 0 * 0 + bt * (1 + 0) * (1 + 0)) ^ 2 ≠ 0)
    (hne2 : (1 - 0 * 0 + bt * (1 + 0) * (1 + 0)) ^ 3 ≠ 0) :
    1 / (1 - 0 * 0) ^ 2 - 1 / (1 - 0 * 0 + bt * (1 + 0) * (1 + 0)) ^ 2 - bt * (1 + 0) * (1 + 0) / (1 - 0 * 0 + bt * (1 + 0) * (1 + 0)) ^ 3 = 1 - 1 / (1 + bt) ^ 2 - bt / (1 + bt) ^ 3 := by
  ring

end FockSProjectionWithAScreened
